import Mathlib

/-!
# The Milstein term and the mean kinetic energy in stochastic velocity rescaling

A stochastic velocity rescaling thermostat acts alone on a cluster with nn degrees of freedom, at bath temperature T_b and with relaxation time τ. The kinetic energy in units of k_B·T_b is taken to obey the Itô equation dX = a(X) ds + b(X) dW, with drift a(x) = nn/2 − x and noise amplitude b(x) = √(2x). Here s is the elapsed time in units of τ, and W is a standard Wiener process starting at zero, whose value at time s is w. Over a step of length s, the Milstein scheme adds the term b·b′·(w² − s)/2 to the Euler–Maruyama step, where b′ = db/dx. In the theorem on the noise amplitude, x is the dimensionless kinetic energy. In the theorem on relaxation, x is its starting value, and nn/2 + (x − nn/2)·exp(−s) is the expression for its mean at time s.
-/

open Real

namespace TheMilsteinTermAndTheMean

/-- At fixed time s > 0, the derivative of the Milstein factor (w² − s)/2 with respect to the Wiener value w equals w. -/
theorem milstein_factor_derivative_eq_wiener_value (w s : ℝ) (hs : 0 < s) :
    deriv (fun w ↦ (w ^ 2 - s) / 2) w = w := by
  have hder : HasDerivAt (fun w ↦ (w ^ 2 - s) / 2) _ w :=
    (((hasDerivAt_id' _).fun_pow 2).sub_const s).div_const 2
  rw [hder.deriv]
  ring

/-- For the thermostat's noise amplitude b(x) = √(2x), the Milstein coefficient b·b′ equals 1 at every positive dimensionless kinetic energy x. -/
theorem noise_amplitude_times_derivative_eq_one (x : ℝ) (hx : 0 < x) :
    √(2 * x) * deriv (fun x ↦ √(2 * x)) x = 1 := by
  have hder : HasDerivAt (fun x ↦ √(2 * x)) _ x :=
    ((hasDerivAt_id' _).const_mul 2).sqrt (by positivity)
  rw [hder.deriv]
  field_simp

/-- For positive s, nn and starting value x, the expression m(s) = nn/2 + (x − nn/2)·exp(−s) for the mean dimensionless kinetic energy satisfies dm/ds = nn/2 − m. -/
theorem exponential_relaxation_satisfies_drift_equation (s nn x : ℝ) (hs : 0 < s) (hnn : 0 < nn) (hx : 0 < x) :
    deriv (fun s ↦ nn / 2 + (x - nn / 2) * exp (-s)) s = nn / 2 - (nn / 2 + (x - nn / 2) * exp (-s)) := by
  have hder : HasDerivAt (fun s ↦ nn / 2 + (x - nn / 2) * exp (-s)) _ s :=
    ((hasDerivAt_id' _).fun_neg.exp.const_mul (x - nn / 2)).const_add (nn / 2)
  rw [hder.deriv]
  ring

end TheMilsteinTermAndTheMean
